import Mathlib

/-!
# Stress in a blocked metal line with a cathode void

A metal line of length L, blocked to atomic flow, starts under uniform hydrostatic tension s0 (tension is positive). A void with a stress-free face spans the cathode end; x is the distance from that face towards the anode. The electron wind force on an atom is Zs·q·r·jj, where Zs is the magnitude of the effective charge number, q the elementary charge, r the resistivity and jj the magnitude of the current density. With atomic volume Om, set G = Zs·q·r·jj/Om. The atomic flux is proportional to G + ∂σ/∂x, so the void stops growing at the stress profile σ(x) = −G·x. B is the effective confinement modulus: the number of atoms per unit volume is (1 − σ/B)/Om. To first order in s0/B and G·L/B, atom conservation gives the mean stress s0 − B·ℓ/L for a void of length ℓ.
-/

open Real

namespace StressInABlockedMetalLine

/-- For the linear stress profile σ(x) = −Zs·q·r·jj·x/Om, the atomic volume times the stress gradient ∂σ/∂x equals minus the electron wind force on an atom. -/
theorem linear_stress_gradient_balances_wind_force (x Om Zs q r jj : ℝ) (hx : 0 < x) (hOm : 0 < Om) (hZs : 0 < Zs) (hq : 0 < q) (hr : 0 < r)
    (hjj : 0 < jj) :
    Om * deriv (fun x ↦ (-Zs) * q * r * jj * x / Om) x = (-Zs) * q * r * jj := by
  have hder : HasDerivAt (fun x ↦ (-Zs) * q * r * jj * x / Om) _ x :=
    ((hasDerivAt_id' _).const_mul ((-Zs) * q * r * jj)).div_const Om
  rw [hder.deriv]
  field_simp

/-- For the trial void length ℓ = s0·L/B + G·L²/B, whose current-induced term is twice that of the true saturation length, the mean stress s0 − B·ℓ/L equals −G·L, the value of the zero-flux profile at the anode. -/
theorem overestimated_void_length_gives_mean_stress_equal_to_anode_stress (L G B s0 : ℝ) (hL : 0 < L) (hG : 0 < G) (hB : 0 < B) (hs0 : 0 < s0) :
    s0 - B * (s0 * L / B + G * L ^ 2 / B) / L = (-G) * L := by
  field_simp
  ring

end StressInABlockedMetalLine
